import Mathlib

/-!
# Error propagation for the sticking probability and hydrogen desorption in silane growth on Si(100)

Silicon grows from silane on Si(100) in steady state. Adsorption needs two free sites and deposits four H atoms, which desorb by first-order kinetics. The growth rate is R = S₀F(1−θ)² = Bθ, with hydrogen coverage θ, bare-surface sticking probability S₀, flux F proportional to pressure p, and B = kN/4 (desorption constant k, site density N). Two runs at one temperature, at low and high pressure, with coverages tl and th, determine S₀ and B. To first order, each run's relative errors obey (1−θ)·sl + 2θ·bl = u, where sl = δln(S₀), bl = δln(B) and u = (1+θ)·δln(R) − (1−θ)·δln(p). The low-pressure run has u = ul, δln(R) = e1, δln(p) = f1; the high-pressure run has uh, e4, f4. Errors shared by both runs are written e1, f1. x is a further run's coverage.
-/

open Real

namespace ErrorPropagationForTheStickingProbability

/-- For distinct coverages, the parameter errors sl = (th·ul − tl·uh)/(th − tl) and bl = ((1−tl)·uh − (1−th)·ul)/(2(th − tl)) satisfy the linearised error equation of the low-pressure run. -/
theorem parameter_errors_solve_low_pressure_equation (tl th ul uh bl sl : ℝ) (htl : 0 < tl) (hth : 0 < th) (hne : 2 * (th - tl) ≠ 0)
    (hne1 : th - tl ≠ 0) (ebl : bl = ((1 - tl) * uh - (1 - th) * ul) / (2 * (th - tl)))
    (esl : sl = (th * ul - tl * uh) / (th - tl)) :
    (1 - tl) * sl + 2 * tl * bl = ul := by
  subst esl ebl
  field_simp
  ring

/-- The same expressions for the relative errors sl of S₀ and bl of B satisfy the linearised error equation of the high-pressure run. -/
theorem parameter_errors_solve_high_pressure_equation (tl th ul uh bl sl : ℝ) (htl : 0 < tl) (hth : 0 < th) (hne : 2 * (th - tl) ≠ 0)
    (hne1 : th - tl ≠ 0) (ebl : bl = ((1 - tl) * uh - (1 - th) * ul) / (2 * (th - tl)))
    (esl : sl = (th * ul - tl * uh) / (th - tl)) :
    (1 - th) * sl + 2 * th * bl = uh := by
  subst esl ebl
  field_simp
  ring

/-- The first-order relative error of the low-pressure coverage, which is the rate error e1 minus the relative error of B, equals (1−tl)/(2(th − tl)) times (1+th)(e1 − e4) − (1−th)(f1 − f4). -/
theorem coverage_error_from_differences_of_run_errors (tl th e1 e4 f1 f4 : ℝ) (htl : 0 < tl) (hth : 0 < th) (hne : 2 * (th - tl) ≠ 0) :
    e1 - ((1 - tl) * ((1 + th) * e4 - (1 - th) * f4) - (1 - th) * ((1 + tl) * e1 - (1 - tl) * f1)) / (2 * (th - tl)) = (1 - tl) / (2 * (th - tl)) * ((1 + th) * (e1 - e4) - (1 - th) * (f1 - f4)) := by
  grind

/-- If both runs have the same relative rate error e1 and the same relative pressure error f1, the first-order expression for the relative error of S₀ reduces to e1 − f1. -/
theorem sticking_probability_error_under_shared_calibration (tl th e1 f1 : ℝ) (htl : 0 < tl) (hth : 0 < th) (hne : th - tl ≠ 0) :
    (th * ((1 + tl) * e1 - (1 - tl) * f1) - tl * ((1 + th) * e1 - (1 - th) * f1)) / (th - tl) = e1 - f1 := by
  field_simp
  ring

/-- If both runs have the same relative rate error e1 and the same relative pressure error f1, the first-order expression for the relative error of B = kN/4 reduces to e1, whatever the pressure error. -/
theorem desorption_error_under_shared_calibration (tl th e1 f1 : ℝ) (htl : 0 < tl) (hth : 0 < th) (hne : 2 * (th - tl) ≠ 0) :
    ((1 - tl) * ((1 + th) * e1 - (1 - th) * f1) - (1 - th) * ((1 + tl) * e1 - (1 - tl) * f1)) / (2 * (th - tl)) = e1 := by
  grind

/-- With sl and bl obtained from the two fitted runs, the combination (1−x)·sl + 2x·bl at coverage x equals (1−λ)·ul + λ·uh, where λ = (x − tl)/(th − tl). -/
theorem error_combination_interpolates_between_fitted_runs (x tl th ul uh bl sl : ℝ) (htl : 0 < tl) (hth : 0 < th) (hne : 2 * (th - tl) ≠ 0)
    (hne1 : th - tl ≠ 0) (ebl : bl = ((1 - tl) * uh - (1 - th) * ul) / (2 * (th - tl)))
    (esl : sl = (th * ul - tl * uh) / (th - tl)) :
    (1 - x) * sl + 2 * x * bl = (1 - (x - tl) / (th - tl)) * ul + (x - tl) / (th - tl) * uh := by
  subst esl ebl
  field_simp
  ring

end ErrorPropagationForTheStickingProbability
